import Mathlib

/-!
# Capacitance of a depleted n-type semiconductor with a deep acceptor

A metal contact at x = 0 depletes a uniformly doped n-type semiconductor, such as InP containing iron, to the width w. Shallow donors are all ionised, and mobile charge in the depleted layer is neglected. Deep acceptors of density t are empty (neutral) between the contact and x1, and filled (charge −qs each) between x1 and w. The donor density is n + t, so n is the electron density in the neutral bulk. qs is the elementary charge and es the permittivity of the semiconductor. The length l = w − x1 is the distance from the point where the deep level crosses the Fermi level to the depletion edge; it does not depend on bias. Capacitance is per area: the change of positive space charge divided by the change of reverse bias, with the built-in potential constant.
-/

open Real

namespace CapacitanceOfADepletedNType

/-- If x1 stays fixed while the depletion width varies, the derivative of the space charge per area with respect to the width, divided by that of the total potential across the layer, is es / w. This is the high-frequency capacitance per area. -/
theorem capacitance_with_frozen_deep_level (w n t x1 qs es : ℝ) (hw : 0 < w) (hn : 0 < n) (ht : 0 < t) (hx1 : 0 < x1) (hqs : 0 < qs)
    (hes : 0 < es) (hne : deriv (fun w ↦ qs * (n * w ^ 2 + t * x1 ^ 2) / (2 * es)) w ≠ 0) :
    deriv (fun w ↦ qs * (n * w + t * x1)) w / deriv (fun w ↦ qs * (n * w ^ 2 + t * x1 ^ 2) / (2 * es)) w = es / w := by
  have hder1 : HasDerivAt (fun w ↦ qs * (n * w + t * x1)) _ w :=
    (((hasDerivAt_id' _).const_mul n).add_const (t * x1)).const_mul qs
  have hder2 : HasDerivAt (fun w ↦ qs * (n * w ^ 2 + t * x1 ^ 2) / (2 * es)) _ w :=
    (((((hasDerivAt_id' _).fun_pow 2).const_mul n).add_const (t * x1 ^ 2)).const_mul qs).div_const (2 * es)
  rw [hder1.deriv, hder2.deriv]
  field_simp
  ring

/-- If the crossing point moves with the depletion edge at the constant distance l, the derivative of the space charge per area with respect to the width, divided by that of the total potential, is es (n + t) / (n w + t (w − l)). This is the low-frequency capacitance per area. -/
theorem capacitance_with_following_deep_level (w l n t qs es : ℝ) (hw : 0 < w) (hl : 0 < l) (hn : 0 < n) (ht : 0 < t) (hqs : 0 < qs)
    (hes : 0 < es)
    (hne : deriv (fun w ↦ qs * (n * w ^ 2 + t * (w - l) ^ 2) / (2 * es)) w ≠ 0)
    (hne1 : n * w + t * (w - l) ≠ 0) :
    deriv (fun w ↦ qs * (n * w + t * (w - l))) w / deriv (fun w ↦ qs * (n * w ^ 2 + t * (w - l) ^ 2) / (2 * es)) w = es * (n + t) / (n * w + t * (w - l)) := by
  have hder1 : HasDerivAt (fun w ↦ qs * (n * w + t * (w - l))) _ w :=
    (((hasDerivAt_id' _).const_mul n).fun_add (((hasDerivAt_id' _).sub_const l).const_mul t)).const_mul qs
  have hder2 : HasDerivAt (fun w ↦ qs * (n * w ^ 2 + t * (w - l) ^ 2) / (2 * es)) _ w :=
    (((((hasDerivAt_id' _).fun_pow 2).const_mul n).fun_add ((((hasDerivAt_id' _).sub_const l).fun_pow 2).const_mul t)).const_mul qs).div_const (2 * es)
  rw [hder1.deriv, hder2.deriv]
  grind

/-- The low-frequency capacitance per area equals that of a parallel-plate capacitor with permittivity es and plate separation w − t l / (n + t). -/
theorem low_frequency_capacitance_as_effective_width (w l n t es : ℝ) (hw : 0 < w) (hl : 0 < l) (hn : 0 < n) (ht : 0 < t) (hes : 0 < es)
    (hne : n * w + t * (w - l) ≠ 0) (hne1 : w - t * l / (n + t) ≠ 0) :
    es * (n + t) / (n * w + t * (w - l)) = es / (w - t * l / (n + t)) := by
  grind

end CapacitanceOfADepletedNType
